import Mathlib

/-!
# Reverse intersystem crossing through a local triplet: barriers and energy denominators

An exciplex has a charge-transfer triplet C, a local triplet L and a charge-transfer singlet S. Along a classical coordinate q their surfaces are ls·q², ds + ls·(q−qL)² and es + ls·(q−1)². Here ds and es are the L and S minimum energies relative to C, ls is the reorganisation energy, and qL locates the L minimum (zero unless it appears). A constant vibronic coupling vs mixes C and L into two eigenstates with minima (ds ± Os)/2, split by Os = √(ds² + 4vs²). Weak spin–orbit coupling joins L to S and is treated by the golden rule. The triplets stay in thermal equilibrium, with ts = k_BT. An extension replaces vs by linear coupling to an undisplaced harmonic promoting mode with quantum ws = ħω and mean occupation n̄ = 1/(exp(ws/ts) − 1).
-/

open Real

namespace ReverseIntersystemCrossingThroughALocal

/-- The heights at which the upper and the lower triplet eigenstate cross the singlet surface, both measured from the lower triplet minimum, differ by Os·(2ls + ds − 2es)/(4ls), upper minus lower. -/
theorem barrier_difference_of_triplet_eigenstates (ds vs ls es Os : ℝ) (hds : 0 < ds) (hvs : 0 < vs) (hls : 0 < ls) (hes : 0 < es)
    (eOs : Os = √(ds ^ 2 + 4 * vs ^ 2)) :
    Os + ((es - (ds + Os) / 2 + ls) ^ 2 - (es - (ds - Os) / 2 + ls) ^ 2) / (4 * ls) = Os * (2 * ls + ds - 2 * es) / (4 * ls) := by
  subst eOs
  field_simp
  ring

/-- The barrier of the sequential route, the energy ds needed to reach L plus the activation energy from L to S, equals es + (ds − es + ls)²/(4ls). -/
theorem sequential_barrier_as_quadratic_in_triplet_gap (ds ls es : ℝ) (hds : 0 < ds) (hls : 0 < ls) (hes : 0 < es) :
    ds + (es - ds + ls) ^ 2 / (4 * ls) = es + (ds - es + ls) ^ 2 / (4 * ls) := by
  field_simp
  ring

/-- At q = (es + ls)/(2ls), where the two charge-transfer surfaces cross, the energy of the displaced local triplet minus that of C is ds + ls·qL² − (es + ls)·qL. -/
theorem vertical_gap_to_displaced_local_triplet_at_crossing (ds ls es qL : ℝ) (hds : 0 < ds) (hls : 0 < ls) (hes : 0 < es) :
    ds + ls * ((es + ls) / (2 * ls) - qL) ^ 2 - ls * ((es + ls) / (2 * ls)) ^ 2 = ds + ls * qL ^ 2 - (es + ls) * qL := by
  field_simp
  ring

/-- The share n̄/(2n̄ + 1) of the mean squared vibronic coupling that belongs to absorption of one promoting quantum equals 1/(1 + exp(ws/ts)). -/
theorem thermal_weight_of_absorption_path (ts ws : ℝ) (hts : 0 < ts) (hws : 0 < ws) (hne : 2 / (exp (ws / ts) - 1) + 1 ≠ 0)
    (hne1 : exp (ws / ts) - 1 ≠ 0) :
    1 / (exp (ws / ts) - 1) / (2 / (exp (ws / ts) - 1) + 1) = 1 / (1 + exp (ws / ts)) := by
  grind

/-- With ws set to 0, the emission and absorption terms of the second-order rate from C to S, weighted by 1/(1 + exp(∓ws/ts)), add up to the constant-coupling expression exp(−(es + ls)²/(4·ls·ts))/ds². The common prefactor of the rates is omitted on both sides. -/
theorem emission_and_absorption_sum_to_static_term_at_zero_quantum (ds ls ts es : ℝ) (hds : 0 < ds) (hls : 0 < ls) (hts : 0 < ts) (hes : 0 < es)
    (hne : (ds + 0) ^ 2 * (1 + exp ((-0) / ts)) ≠ 0)
    (hne1 : (ds - 0) ^ 2 * (1 + exp (0 / ts)) ≠ 0) :
    exp ((-(es + 0 + ls) ^ 2) / (4 * ls * ts)) / ((ds + 0) ^ 2 * (1 + exp ((-0) / ts))) + exp ((-(es - 0 + ls) ^ 2) / (4 * ls * ts)) / ((ds - 0) ^ 2 * (1 + exp (0 / ts))) = exp ((-(es + ls) ^ 2) / (4 * ls * ts)) / ds ^ 2 := by
  simp
  ring

end ReverseIntersystemCrossingThroughALocal
